import Mathlib

/-!
# Exchange-correlation energy of a model meta-GGA with two plane waves

A model meta-GGA has exchange-correlation energy density gam·(nτ − n′²/8), with density n, kinetic energy density τ and ′ = d/dx (atomic units). Orbitals combine the plane waves exp(±ikx)/√Om in a cell of volume Om, in the potential −2·Us·cos(2kx). Then E_xc = λ(N² − 4|z|²)/2, with electron number N, density-wave amplitude z and λ = gam·k²/Om (written lamS or ls).

For one orbital with occupation f, cp and cm are the coefficients of the +k and −k waves, and cps and cms their conjugates; all four are treated as independent real variables. Nc is N, zc is z, and zcs its conjugate.

The orbital orb1 = √(2/Om)·cos(kx), doubly occupied, has density nG and kinetic energy density tauG. The occupations of orb1 and √(2/Om)·sin(kx) are f1 and f2; Ks = k²/2 is either plane wave's kinetic energy.
-/

open Real

namespace ExchangeCorrelationEnergyOfAModel

/-- For one orbital with occupation f, the derivative of E_xc with respect to the conjugate coefficient cps of the +k wave, at fixed cp, cm and cms, is f·lamS·(Nc·cp − 2·zc·cm). -/
theorem xc_energy_deriv_conj_plus_coeff (k Om gam f cp cm cps cms Nc lamS zc : ℝ) (hk : 0 < k) (hOm : 0 < Om) (hgam : 0 < gam)
    (hf : 0 < f) (eNc : Nc = f * (cp * cps + cm * cms)) (elamS : lamS = gam * k ^ 2 / Om)
    (ezc : zc = f * cp * cms) :
    deriv (fun cps ↦ gam * k ^ 2 / Om * ((f * (cp * cps + cm * cms)) ^ 2 - 4 * (f * cp * cms) * (f * cps * cm)) / 2) cps = f * lamS * (Nc * cp - 2 * zc * cm) := by
  subst ezc elamS eNc
  have hder : HasDerivAt (fun cps ↦ gam * k ^ 2 / Om * ((f * (cp * cps + cm * cms)) ^ 2 - 4 * (f * cp * cms) * (f * cps * cm)) / 2) _ cps :=
    (((((((hasDerivAt_id' _).const_mul cp).add_const (cm * cms)).const_mul f).fun_pow 2).fun_sub ((((hasDerivAt_id' _).const_mul f).mul_const cm).const_mul (4 * (f * cp * cms)))).const_mul (gam * k ^ 2 / Om)).div_const 2
  rw [hder.deriv]
  ring

/-- For one orbital with occupation f, the derivative of E_xc with respect to the conjugate coefficient cms of the −k wave, at fixed cp, cm and cps, is f·lamS·(Nc·cm − 2·zcs·cp). -/
theorem xc_energy_deriv_conj_minus_coeff (k Om gam f cp cm cps cms Nc lamS zcs : ℝ) (hk : 0 < k) (hOm : 0 < Om) (hgam : 0 < gam)
    (hf : 0 < f) (eNc : Nc = f * (cp * cps + cm * cms)) (elamS : lamS = gam * k ^ 2 / Om)
    (ezcs : zcs = f * cps * cm) :
    deriv (fun cms ↦ gam * k ^ 2 / Om * ((f * (cp * cps + cm * cms)) ^ 2 - 4 * (f * cp * cms) * (f * cps * cm)) / 2) cms = f * lamS * (Nc * cm - 2 * zcs * cp) := by
  subst ezcs elamS eNc
  have hder : HasDerivAt (fun cms ↦ gam * k ^ 2 / Om * ((f * (cp * cps + cm * cms)) ^ 2 - 4 * (f * cp * cms) * (f * cps * cm)) / 2) _ cms :=
    (((((((hasDerivAt_id' _).const_mul cm).const_add (cp * cps)).const_mul f).fun_pow 2).fun_sub ((((hasDerivAt_id' _).const_mul (f * cp)).const_mul 4).mul_const (f * cps * cm))).const_mul (gam * k ^ 2 / Om)).div_const 2
  rw [hder.deriv]
  ring

/-- For the doubly occupied cosine orbital, nτ = n′²/8 at every x, so the model's exchange-correlation energy density is zero. -/
theorem xc_energy_density_vanishes_for_cosine_orbital (x k Om orb1 nG tauG : ℝ) (hk : 0 < k) (hOm : 0 < Om)
    (eorb1 : orb1 = √(2 / Om) * cos (k * x)) (enG : nG = 2 * orb1 ^ 2)
    (etauG : tauG = (deriv (fun x ↦ √(2 / Om) * cos (k * x)) x) ^ 2) :
    nG * tauG = (deriv (fun x ↦ 2 * (√(2 / Om) * cos (k * x)) ^ 2) x) ^ 2 / 8 := by
  subst etauG enG eorb1
  have hder1 : HasDerivAt (fun x ↦ √(2 / Om) * cos (k * x)) _ x :=
    ((hasDerivAt_id' _).const_mul k).cos.const_mul (√(2 / Om))
  have hder2 : HasDerivAt (fun x ↦ 2 * (√(2 / Om) * cos (k * x)) ^ 2) _ x :=
    ((((hasDerivAt_id' _).const_mul k).cos.const_mul (√(2 / Om))).fun_pow 2).const_mul 2
  rw [hder1.deriv, hder2.deriv]
  ring

/-- With N = f1 + f2 and z = (f1 − f2)/2 for positive occupations, the total energy N·Ks − 2·Us·z + ls·(N² − 4z²)/2 equals f1·(Ks − Us) + f2·(Ks + Us) + 2·ls·f1·f2. -/
theorem total_energy_in_terms_of_occupations (f1 f2 Ks Us ls : ℝ) (hf1 : 0 < f1) (hf2 : 0 < f2) (hKs : 0 < Ks) (hUs : 0 < Us)
    (hls : 0 < ls) :
    (f1 + f2) * Ks - Us * (f1 - f2) + ls * ((f1 + f2) ^ 2 - (f1 - f2) ^ 2) / 2 = f1 * (Ks - Us) + f2 * (Ks + Us) + 2 * ls * f1 * f2 := by
  ring

end ExchangeCorrelationEnergyOfAModel
